import Mathlib

/-!
# Sensitivity of the inferred friction on an ion pair to barrier curvature and transmission coefficient

A Na⁺Cl⁻ contact pair in water, of reduced mass μ, dissociates over a parabolic barrier of curvature K (minus the second derivative of the potential of mean force) and frequency ω_b = √(K/μ). The water exerts a friction with memory. The Grote–Hynes relations κ = λ/ω_b and λ² + λg(λ) = ω_b² connect the transmission coefficient κ, the growth rate λ of motion off the barrier, and the Laplace transform g of the friction kernel. They give the friction γ_K = g(λ) = ω_b(1 − κ²)/κ, which is taken as the premise here. Its logarithmic derivatives carry relative errors in K and κ over to γ_K to first order.

In the theorems, Ks is K, ks is κ, and bs is b = 2κ²/(1 − κ²). The symbol gKs is √K(1 − κ²)/κ = √μ·γ_K, which at fixed μ has the same logarithmic derivatives as γ_K.
-/

open Real

namespace SensitivityOfTheInferredFrictionOn

/-- For positive K and κ and nonzero friction, the logarithmic derivative of √μ·γ_K = √K(1 − κ²)/κ with respect to the barrier curvature K, at fixed κ, is 1/2. -/
theorem friction_log_derivative_wrt_curvature_eq_half (Ks ks gKs : ℝ) (hKs : 0 < Ks) (hks : 0 < ks) (hne : gKs ≠ 0)
    (egKs : gKs = √Ks * (1 - ks ^ 2) / ks) :
    Ks * deriv (fun Ks ↦ √Ks * (1 - ks ^ 2) / ks) Ks / gKs = 1 / 2 := by
  subst egKs
  have hder : HasDerivAt (fun Ks ↦ √Ks * (1 - ks ^ 2) / ks) _ Ks :=
    (((hasDerivAt_id' _).sqrt (by positivity)).mul_const (1 - ks ^ 2)).div_const ks
  rw [hder.deriv]
  grind

/-- For positive K and κ with κ² ≠ 1, the logarithmic derivative of √μ·γ_K = √K(1 − κ²)/κ with respect to the transmission coefficient κ, at fixed K, is −(1 + b), where b = 2κ²/(1 − κ²). -/
theorem friction_log_derivative_wrt_transmission_eq_neg_one_add_b (Ks ks bs gKs : ℝ) (hKs : 0 < Ks) (hks : 0 < ks) (hne : 1 - ks ^ 2 ≠ 0) (hne1 : gKs ≠ 0)
    (ebs : bs = 2 * ks ^ 2 / (1 - ks ^ 2)) (egKs : gKs = √Ks * (1 - ks ^ 2) / ks) :
    ks * deriv (fun ks ↦ √Ks * (1 - ks ^ 2) / ks) ks / gKs = -(1 + bs) := by
  subst egKs ebs
  have hder : HasDerivAt (fun ks ↦ √Ks * (1 - ks ^ 2) / ks) _ ks :=
    ((((hasDerivAt_id' _).fun_pow 2).const_sub 1).const_mul (√Ks)).fun_div (hasDerivAt_id' _) (by positivity)
  rw [hder.deriv]
  field_simp
  ring

end SensitivityOfTheInferredFrictionOn
